import Mathlib

/-!
# Feynman–Hibbs expansion: coefficients of two quantum corrections

Two identical, structureless particles obey Boltzmann statistics and interact through a central potential u(r). The symbols, all positive, are bt = β = 1/(k_B T), hb = ħ, mm = particle mass m, mr = reduced mass μ = m/2, and om = oscillator angular frequency ω.

The following path-integral results are taken as given. The relative coordinate fluctuates about its centroid with variance a² = βħ²/(12μ) per Cartesian component. The order-ħ² correction to the second virial coefficient is πβ²a² ∫₀^∞ u′² exp(−βu) r² dr, with u′ = du/dr. The effective potential of the centroid is w = u + (a²/2)∇²u + a⁴[∇⁴u/8 − (β/20)uᵢⱼuᵢⱼ] + O(a⁶), where uᵢⱼ = ∂ᵢ∂ⱼu and repeated indices are summed. For the harmonic potential u = μω²r²/2, ∇⁴u = 0 and uᵢⱼuᵢⱼ = 3μ²ω⁴. The theorems verify the algebra of two coefficients.
-/

open Real

namespace FeynmanHibbsExpansionCoefficientsOfTwo

/-- With a² = βħ²/(12μ) and μ = m/2, the prefactor πβ²a² of the order-ħ² correction to the second virial coefficient equals πħ²β³/(6m). -/
theorem virial_correction_prefactor_in_particle_mass (bt hb mm : ℝ) (hbt : 0 < bt) (hhb : 0 < hb) (hmm : 0 < mm) :
    π * bt ^ 2 * (bt * hb ^ 2 / (12 * (mm / 2))) = π * hb ^ 2 * bt ^ 3 / (6 * mm) := by
  ring

/-- With a² = βħ²/(12μ), the order-ħ⁴ term of βw for the harmonic potential, −β·a⁴·(β/20)·3μ²ω⁴, equals −(βħω)⁴/960. -/
theorem harmonic_centroid_potential_fourth_order_term (bt hb mr om : ℝ) (hbt : 0 < bt) (hhb : 0 < hb) (hmr : 0 < mr) (hom : 0 < om) :
    (-bt) * (bt * hb ^ 2 / (12 * mr)) ^ 2 * (bt / 20) * 3 * mr ^ 2 * om ^ 4 = (-(bt * hb * om) ^ 4) / 960 := by
  field_simp
  ring

end FeynmanHibbsExpansionCoefficientsOfTwo
